import Mathlib

/-!
# Change of variable and comparison polynomials for a DNQ softbake ramp

A diazonaphthoquinone (DNQ) in a novolac film decomposes by a first-order reaction with rate constant k(T) = k₀ exp(−Eₐ/(RT)), where k₀ and Eₐ are constant, R is the molar gas constant and T the absolute temperature. The film has one temperature throughout, which rises linearly in time to the peak temperature y. The reduced activation energy is z = Eₐ/(Ry). The variable v = (Eₐ/R)(1/T − 1/y) is the exponent by which the rate constant lies below its peak value, so k(T)/k(y) = exp(−v) and T = y/(1 + v/z). The ratio s = v/z appears in the factor 1/(1 + s)² of the integral for the ramp's equivalent time at the peak temperature. This factor is compared with the polynomials 1 − 2s and 1 − 2s + 3s².
-/

open Real

namespace ChangeOfVariableAndComparisonPolynomials

/-- The derivative of the temperature T = y/(1 + v/z) with respect to the exponent v is −(y/z)/(1 + v/z)². -/
theorem deriv_temperature_wrt_rate_exponent (v z y : ℝ) (hv : 0 < v) (hz : 0 < z) (hy : 0 < y) :
    deriv (fun v ↦ y / (1 + v / z)) v = (-(y / z)) / (1 + v / z) ^ 2 := by
  have hder : HasDerivAt (fun v ↦ y / (1 + v / z)) _ v :=
    (hasDerivAt_const _ y).fun_div (((hasDerivAt_id' _).div_const z).const_add 1) (by positivity)
  rw [hder.deriv]
  ring

/-- The linear comparison polynomial 1 − 2s, multiplied by (1 + s)², equals 1 − 3s² − 2s³. -/
theorem one_add_sq_mul_linear_comparison_polynomial (s : ℝ) (hs : 0 < s) :
    (1 + s) ^ 2 * (1 - 2 * s) = 1 - 3 * s ^ 2 - 2 * s ^ 3 := by
  ring

/-- The quadratic comparison polynomial 1 − 2s + 3s², multiplied by (1 + s)², equals 1 + 4s³ + 3s⁴. -/
theorem one_add_sq_mul_quadratic_comparison_polynomial (s : ℝ) (hs : 0 < s) :
    (1 + s) ^ 2 * (1 - 2 * s + 3 * s ^ 2) = 1 + 4 * s ^ 3 + 3 * s ^ 4 := by
  ring

end ChangeOfVariableAndComparisonPolynomials
